import Mathlib

/-!
# Lower limits of the oxygen chemical potential and the vacancy formation energy in TiO₂

At zero temperature and pressure, a host oxide MₓOᵧ (x metal, y oxygen atoms) has formation enthalpy Ha per formula unit and is in equilibrium with its atomic reservoirs. The oxygen chemical potential Δμ_O is counted per atom from half an O₂ molecule. Avoiding metal formation requires Δμ_O ≥ Ha/y. Avoiding an oxygen-poorer phase with p metal atoms, q oxygen atoms and formation enthalpy Hb per formula unit requires Δμ_O ≥ (p·Ha − x·Hb)/(p·y − q·x). For TiO₂ competing with Ti₂O₃, x = 1, y = 2, p = 2, q = 3.

Evac and Eper are total energies of a crystal cell with and without a neutral oxygen vacancy, whose formation energy is Evac − Eper + EO2/2 + Δμ_O. EO2, ETi, ET and ES are total energies per O₂ molecule, atom of titanium metal, TiO₂ formula unit and Ti₂O₃ formula unit, respectively.
-/

open Real

namespace LowerLimitsOfTheOxygenChemical

/-- With the elemental metal as the competing phase (p = 1, q = 0, zero formation enthalpy), the expression for the lower bound on Δμ_O reduces to Ha/y. -/
theorem competing_phase_bound_reduces_to_metal_bound (x y Ha : ℝ) (hx : 0 < x) (hy : 0 < y) (hne : 1 * y - 0 * x ≠ 0) :
    (1 * Ha - x * 0) / (1 * y - 0 * x) = Ha / y := by
  ring

/-- For TiO₂ competing with Ti₂O₃, the expression for the lower bound on Δμ_O equals 2·Ha − Hb. -/
theorem ti2o3_bound_in_formation_enthalpies (Ha Hb : ℝ) :
    (2 * Ha - 1 * Hb) / (2 * 2 - 3 * 1) = 2 * Ha - Hb := by
  ring

/-- For TiO₂, the lower bound 2·Ha − Hb set by Ti₂O₃ minus the lower bound Ha/2 set by titanium metal equals 3·Ha/2 − Hb. -/
theorem ti2o3_bound_minus_metal_bound (Ha Hb : ℝ) :
    2 * Ha - Hb - Ha / 2 = 3 * Ha / 2 - Hb := by
  ring

/-- With both formation enthalpies written as differences of total energies, the vacancy formation energy at Δμ_O = 2·Ha − Hb equals Evac − Eper + 2·ET − ES. The energies of O₂ and titanium metal cancel. -/
theorem o2_and_metal_energies_cancel_in_vacancy_energy_at_ti2o3_bound (Evac Eper EO2 ETi ET ES : ℝ) :
    Evac - Eper + 2 * ET - ES = Evac - Eper + EO2 / 2 + 2 * (ET - ETi - EO2) - (ES - 2 * ETi - 3 * EO2 / 2) := by
  ring

end LowerLimitsOfTheOxygenChemical
